import Mathlib

/-!
# Grand-potential derivatives and the displaced nucleation barrier

Temperature is t, Boltzmann's constant k1.

A one-species grand ensemble at chemical potential m1 has one empty state, one one-atom state (energy e1) and three two-atom states (energy e2 each). w1 and w2 are the total one- and two-atom weights, Xi the partition sum, Nbar and Ebar the mean atom number and energy, Om the grand potential.

For nucleation from vapour, the barrier is C1/(2dm²) − q: dm is the driving force per atom, q the displacement, gam the surface tension, vol the atomic volume.

For metals a and b with an ideal liquid mixture, ma and mb are vapour chemical potentials, ua and ub their pure-liquid saturation values, ea and eb the activities, xa the liquid's atomic fraction of a, dmub the driving force. The model barrier is Cb/(2dmub²) − d0·t²; sa, sb, c0 and d0 are constant coefficients.
-/

open Real

namespace GrandPotentialDerivativesAndTheDisplaced

/-- For the ensemble with at most two atoms, the negative derivative of the grand potential with respect to the chemical potential equals the mean number of atoms. -/
theorem neg_deriv_grand_potential_chemical_potential_eq_mean_number (t k1 m1 e1 e2 w1 w2 Xi Nbar : ℝ) (ht : 0 < t) (hk1 : 0 < k1) (hm1 : 0 < m1)
    (he1 : 0 < e1) (he2 : 0 < e2) (ew1 : w1 = exp ((m1 - e1) / (k1 * t)))
    (ew2 : w2 = 3 * exp ((2 * m1 - e2) / (k1 * t))) (eXi : Xi = 1 + w1 + w2)
    (eNbar : Nbar = (w1 + 2 * w2) / Xi) :
    -deriv (fun m1 ↦ (-k1) * t * log (1 + exp ((m1 - e1) / (k1 * t)) + 3 * exp ((2 * m1 - e2) / (k1 * t)))) m1 = Nbar := by
  subst eNbar eXi ew2 ew1
  have hder : HasDerivAt (fun m1 ↦ (-k1) * t * log (1 + exp ((m1 - e1) / (k1 * t)) + 3 * exp ((2 * m1 - e2) / (k1 * t)))) _ m1 :=
    ((((((hasDerivAt_id' _).sub_const e1).div_const (k1 * t)).exp.const_add 1).fun_add (((((hasDerivAt_id' _).const_mul 2).sub_const e2).div_const (k1 * t)).exp.const_mul 3)).log (by positivity)).const_mul ((-k1) * t)
  rw [hder.deriv]
  field_simp

/-- For the same ensemble, the negative derivative of the grand potential with respect to temperature at fixed chemical potential equals the entropy (Ebar − m1·Nbar − Om)/t. -/
theorem neg_deriv_grand_potential_temperature_eq_entropy (t k1 m1 e1 e2 w1 w2 Xi Ebar Nbar Om : ℝ) (ht : 0 < t) (hk1 : 0 < k1) (hm1 : 0 < m1)
    (he1 : 0 < e1) (he2 : 0 < e2) (ew1 : w1 = exp ((m1 - e1) / (k1 * t)))
    (ew2 : w2 = 3 * exp ((2 * m1 - e2) / (k1 * t))) (eXi : Xi = 1 + w1 + w2)
    (eEbar : Ebar = (e1 * w1 + e2 * w2) / Xi) (eNbar : Nbar = (w1 + 2 * w2) / Xi)
    (eOm : Om = (-k1) * t * log Xi) :
    -deriv (fun t ↦ (-k1) * t * log (1 + exp ((m1 - e1) / (k1 * t)) + 3 * exp ((2 * m1 - e2) / (k1 * t)))) t = (Ebar - m1 * Nbar - Om) / t := by
  subst eOm eNbar eEbar eXi ew2 ew1
  have hder : HasDerivAt (fun t ↦ (-k1) * t * log (1 + exp ((m1 - e1) / (k1 * t)) + 3 * exp ((2 * m1 - e2) / (k1 * t)))) _ t :=
    ((hasDerivAt_id' _).const_mul (-k1)).fun_mul (((((hasDerivAt_const _ (m1 - e1)).fun_div ((hasDerivAt_id' _).const_mul k1) (by positivity)).exp.const_add 1).fun_add (((hasDerivAt_const _ (2 * m1 - e2)).fun_div ((hasDerivAt_id' _).const_mul k1) (by positivity)).exp.const_mul 3)).log (by positivity))
  rw [hder.deriv]
  field_simp
  ring

/-- The negative derivative of the displaced barrier with respect to the driving force is C1/dm³, the classical critical size. The constant displacement q does not appear in it. -/
theorem neg_deriv_displaced_barrier_eq_critical_size (gam vol dm q C1 : ℝ) (hgam : 0 < gam) (hvol : 0 < vol) (hdm : 0 < dm) (hq : 0 < q)
    (eC1 : C1 = 32 * π * gam ^ 3 * vol ^ 2 / 3) :
    -deriv (fun dm ↦ 32 * π * gam ^ 3 * vol ^ 2 / 3 / (2 * dm ^ 2) - q) dm = C1 / dm ^ 3 := by
  subst eC1
  have hder : HasDerivAt (fun dm ↦ 32 * π * gam ^ 3 * vol ^ 2 / 3 / (2 * dm ^ 2) - q) _ dm :=
    ((hasDerivAt_const _ (32 * π * gam ^ 3 * vol ^ 2 / 3)).fun_div (((hasDerivAt_id' _).fun_pow 2).const_mul 2) (by positivity)).sub_const q
  rw [hder.deriv]
  field_simp
  ring

/-- At the driving force √(C1/(2q)), where the displaced barrier is zero, the critical size C1/dm³ equals twice the displacement divided by that driving force. -/
theorem critical_size_at_vanishing_barrier (gam vol q C1 : ℝ) (hgam : 0 < gam) (hvol : 0 < vol) (hq : 0 < q)
    (eC1 : C1 = 32 * π * gam ^ 3 * vol ^ 2 / 3) :
    C1 / (√(C1 / (2 * q))) ^ 3 = 2 * q / √(C1 / (2 * q)) := by
  subst eC1
  grind

/-- In the binary model with nonzero driving force, the negative derivative of the barrier with respect to the chemical potential of metal a, at fixed temperature and fixed mb, equals the liquid fraction xa times the total critical size Cb/dmub³. -/
theorem neg_deriv_binary_barrier_eq_fraction_mul_critical_size (t k1 ma mb sa sb c0 d0 Cb ua ea ub eb dmub xa : ℝ) (ht : 0 < t) (hk1 : 0 < k1)
    (hma : 0 < ma) (hmb : 0 < mb) (hsa : 0 < sa) (hsb : 0 < sb) (hc0 : 0 < c0) (hd0 : 0 < d0)
    (hne : 2 * (k1 * t * log (exp ((ma - (-sa) * t) / (k1 * t)) + exp ((mb - (-sb) * t ^ 2) / (k1 * t)))) ^ 2 ≠ 0)
    (hne1 : dmub ^ 3 ≠ 0) (eCb : Cb = c0 * exp (-t)) (eua : ua = (-sa) * t)
    (eea : ea = exp ((ma - ua) / (k1 * t))) (eub : ub = (-sb) * t ^ 2)
    (eeb : eb = exp ((mb - ub) / (k1 * t))) (edmub : dmub = k1 * t * log (ea + eb))
    (exa : xa = ea / (ea + eb)) :
    -deriv (fun ma ↦ c0 * exp (-t) / (2 * (k1 * t * log (exp ((ma - (-sa) * t) / (k1 * t)) + exp ((mb - (-sb) * t ^ 2) / (k1 * t)))) ^ 2) - d0 * t ^ 2) ma = xa * Cb / dmub ^ 3 := by
  subst exa edmub eeb eub eea eua eCb
  have hder : HasDerivAt (fun ma ↦ c0 * exp (-t) / (2 * (k1 * t * log (exp ((ma - (-sa) * t) / (k1 * t)) + exp ((mb - (-sb) * t ^ 2) / (k1 * t)))) ^ 2) - d0 * t ^ 2) _ ma :=
    ((hasDerivAt_const _ (c0 * exp (-t))).fun_div ((((((((hasDerivAt_id' _).sub_const ((-sa) * t)).div_const (k1 * t)).exp.add_const (exp ((mb - (-sb) * t ^ 2) / (k1 * t)))).log (by positivity)).const_mul (k1 * t)).fun_pow 2).const_mul 2) hne).sub_const (d0 * t ^ 2)
  rw [hder.deriv]
  grind

end GrandPotentialDerivativesAndTheDisplaced
